import Mathlib

/-!
# Rising transitions of a static logic gate with random inputs

A static combinational gate settles in each clock cycle to an output of 0 or 1. Its input vectors are random with the same distribution in every cycle, so the probability of output 1 is also the same in every cycle. A rise means output 0 in one cycle and 1 in the next.

In the first theorem, r is the probability of a rise and d is the probability that the output is 1 in both of two successive cycles. The probability of output 1 is therefore r + d. Independence between cycles is not assumed there.

In the second theorem, p is the probability of output 1, and the input vectors of different cycles are independent. The probability of a rise is then p(1 − p).
-/

open Real

namespace RisingTransitionsOfAStaticLogic

/-- The probability of a rise equals the product of the probabilities of output 1 and output 0, minus the covariance of successive outputs. -/
theorem rise_probability_eq_product_sub_covariance (r d : ℝ) (hr : 0 < r) (hd : 0 < d) :
    (r + d) * (1 - (r + d)) - (d - (r + d) ^ 2) = r := by
  ring

/-- For independent cycles, the probability of a rise equals 1/4 minus the square of the difference between p and 1/2. -/
theorem independent_rise_probability_complete_square (p : ℝ) (hp : 0 < p) :
    p * (1 - p) = 1 / 4 - (p - 1 / 2) ^ 2 := by
  ring

end RisingTransitionsOfAStaticLogic
